import Mathlib

/-!
# Heat balance integral for a half-space: penetration depths for a surface step and a surface ramp

A solid half-space x ≥ 0 with constant thermal diffusivity a is at a uniform temperature until time t = 0. Then its surface temperature either jumps by a fixed amount or starts to rise in proportion to t. The temperature rise u at depth x is approximated by the surface rise times (1 − x/δ)ⁿ up to a penetration depth δ, and by zero beyond. The exponent n is constant. δ is called dstep for the jump and dramp for the linear ramp. The heat equation, integrated over depth, requires d/dt ∫u dx = −a ∂u/∂x at x = 0. For this profile, ∫u dx is the surface rise times δ/(n + 1), and −∂u/∂x at x = 0 is the surface rise times n/δ. The height of the jump and the heating rate of the ramp cancel from the balance.
-/

open Real

namespace HeatBalanceIntegralForAHalf

/-- For a surface temperature step, the penetration depth √(2n(n + 1)at) satisfies the integrated heat equation for the power-law profile. -/
theorem step_depth_satisfies_heat_balance (t a n dstep : ℝ) (ht : 0 < t) (ha : 0 < a) (hn : 0 < n)
    (edstep : dstep = √(2 * n * (n + 1) * a * t)) :
    deriv (fun t ↦ √(2 * n * (n + 1) * a * t) / (n + 1)) t = a * n / dstep := by
  subst edstep
  have hder : HasDerivAt (fun t ↦ √(2 * n * (n + 1) * a * t) / (n + 1)) _ t :=
    (((hasDerivAt_id' _).const_mul (2 * n * (n + 1) * a)).sqrt (by positivity)).div_const (n + 1)
  rw [hder.deriv]
  field_simp

/-- For a linear surface temperature ramp, the penetration depth √(2n(n + 1)at/3) satisfies the integrated heat equation for a single power-law profile. -/
theorem ramp_depth_satisfies_heat_balance (t a n dramp : ℝ) (ht : 0 < t) (ha : 0 < a) (hn : 0 < n)
    (edramp : dramp = √(2 * n * (n + 1) * a * t / 3)) :
    deriv (fun t ↦ t * √(2 * n * (n + 1) * a * t / 3) / (n + 1)) t = a * n * t / dramp := by
  subst edramp
  have hder : HasDerivAt (fun t ↦ t * √(2 * n * (n + 1) * a * t / 3) / (n + 1)) _ t :=
    ((hasDerivAt_id' _).fun_mul ((((hasDerivAt_id' _).const_mul (2 * n * (n + 1) * a)).div_const 3).sqrt (by positivity))).div_const (n + 1)
  rw [hder.deriv]
  field_simp
  rw [Real.sq_sqrt (by positivity)]
  ring

end HeatBalanceIntegralForAHalf
